import Mathlib

/-!
# Chlorine removal from GaN by an Ar ion beam

A beam of Ar ions removes a chlorinated layer from GaN, starting at full coverage. The layer consists of small patches of equal chlorine content, each either intact or gone. Ions land uniformly and at random. An ion removes a fixed average number of chlorine atoms if it lands on an intact patch, and none if it lands on exposed substrate. Chlorine is not supplied, does not return and is not driven into the substrate.

Here f is the ion dose per unit area of the whole surface, and r is the fraction of the initial chlorine that remains. The removal cross-section k is the average number of chlorine atoms removed per ion on an intact patch, divided by the initial number of chlorine atoms per unit area. In this model r = exp(−k·f), and the part of the dose that lands on already exposed substrate, per unit area of the whole surface, is (ln(1/r) − 1 + r)/k.
-/

open Real

namespace ChlorineRemovalFromGanByAn

/-- The derivative of the remaining chlorine fraction exp(−k·f) with respect to the ion dose f is −k times that fraction. -/
theorem deriv_chlorine_fraction_eq_neg_cross_section_mul_fraction (k f : ℝ) (hk : 0 < k) (hf : 0 < f) :
    deriv (fun f ↦ exp ((-k) * f)) f = (-k) * exp ((-k) * f) := by
  have hder : HasDerivAt (fun f ↦ exp ((-k) * f)) _ f :=
    ((hasDerivAt_id' _).const_mul (-k)).exp
  rw [hder.deriv]
  ring

/-- The derivative of the dose on exposed substrate, (ln(1/r) − 1 + r)/k, with respect to the remaining chlorine fraction r is −(1/r − 1)/k. -/
theorem deriv_exposed_substrate_dose_wrt_chlorine_fraction (k r : ℝ) (hk : 0 < k) (hr : 0 < r) :
    deriv (fun r ↦ (log (1 / r) - 1 + r) / k) r = (-(1 / r - 1)) / k := by
  have hder : HasDerivAt (fun r ↦ (log (1 / r) - 1 + r) / k) _ r :=
    (((((hasDerivAt_const _ 1).fun_div (hasDerivAt_id' _) (by positivity)).log (by positivity)).sub_const 1).fun_add (hasDerivAt_id' _)).div_const k
  rw [hder.deriv]
  field_simp
  ring

end ChlorineRemovalFromGanByAn
